import Mathlib

/-!
# Roll-up of a light siloxane in an activated carbon filter

Air with constant concentrations C₁ of a light and C₂ of a heavy siloxane enters a clean carbon layer. Temperature and air velocity are constant, flow is plug flow, and air and carbon are in equilibrium everywhere. The loadings are qᵢ = Q·Kᵢ·Cᵢ/(1 + K₁C₁ + K₂C₂), with local concentrations. Two sharp fronts enclose a plateau with a single siloxane.

For the feed, fs = K₁C₁, gs = K₂C₂ and Ds = 1 + fs + gs; rs = K₂/K₁. If the light siloxane leads, xs is K₁ times its plateau concentration. If the heavy one leads, y is K₂ times its plateau concentration. The slope of a species at a front is its change in loading divided by its change in concentration, in units of Q·K₁. All species that change across a front must have the same slope there.
-/

open Real

namespace RollUpOfALightSiloxane

/-- With the heavy siloxane leading, the light slope minus the heavy slope at the rear front, multiplied by (y − gs)·Ds·(1 + y), equals the quadratic (y − gs)(1 + y − rs) − rs·fs·y. -/
theorem heavy_first_slope_difference_as_quadratic (fs gs rs y Ds : ℝ) (hfs : 0 < fs) (hgs : 0 < gs) (hrs : 0 < rs) (hy : 0 < y)
    (eDs : Ds = 1 + fs + gs) :
    ((y - gs) / Ds - rs * (y / (1 + y) - gs / Ds)) * Ds * (1 + y) = (y - gs) * (1 + y - rs) - rs * fs * y := by
  subst eDs
  field_simp
  ring

/-- At y = rs·Ds − 1, where the leading and rear fronts of the heavy-first order would have equal slopes, the quadratic (y − gs)(1 + y − rs) − rs·fs·y has the value rs(rs − 1)·gs·Ds. -/
theorem heavy_first_quadratic_at_equal_front_slopes (fs gs rs Ds : ℝ) (hfs : 0 < fs) (hgs : 0 < gs) (hrs : 0 < rs) (eDs : Ds = 1 + fs + gs) :
    (rs * Ds - 1 - gs) * (rs * Ds - rs) - rs * fs * (rs * Ds - 1) = rs * (rs - 1) * gs * Ds := by
  subst eDs
  ring

/-- With the light siloxane leading, the heavy slope minus the light slope at the rear front, multiplied by (xs − fs)·Ds·(1 + xs), equals (xs − fs)(rs(1 + xs) − 1) − gs·xs. -/
theorem light_first_slope_difference_without_fractions (fs gs rs xs Ds : ℝ) (hfs : 0 < fs) (hgs : 0 < gs) (hrs : 0 < rs) (hxs : 0 < xs)
    (eDs : Ds = 1 + fs + gs) :
    (rs * (xs - fs) / Ds - (xs / (1 + xs) - fs / Ds)) * Ds * (1 + xs) = (xs - fs) * (rs * (1 + xs) - 1) - gs * xs := by
  subst eDs
  field_simp
  ring

/-- The expression (xs − fs)(rs(1 + xs) − 1) − gs·xs, whose zeros satisfy the plateau equation, is a quadratic in xs with leading coefficient rs, linear coefficient −(gs + rs·fs − (rs − 1)) and constant term −(rs − 1)·fs. -/
theorem plateau_expression_in_powers_of_xs (fs gs rs xs : ℝ) (hfs : 0 < fs) (hgs : 0 < gs) (hrs : 0 < rs) (hxs : 0 < xs) :
    (xs - fs) * (rs * (1 + xs) - 1) - gs * xs = rs * xs ^ 2 - (gs + rs * fs - (rs - 1)) * xs - (rs - 1) * fs := by
  ring

/-- At xs = fs + gs/rs, which corresponds to a plateau concentration of C₁ + C₂, the plateau quadratic has the value (rs − 1)·gs/rs. -/
theorem plateau_quadratic_at_total_feed_concentration (fs gs rs : ℝ) (hfs : 0 < fs) (hgs : 0 < gs) (hrs : 0 < rs) :
    gs / rs * (rs * (1 + fs + gs / rs) - 1) - gs * (fs + gs / rs) = (rs - 1) * gs / rs := by
  field_simp
  ring

/-- The fronts move apart if rs(1 + xs) − Ds is positive, and the plateau equation turns rs(1 + xs) into gs·xs/(xs − fs) + 1. With this replacement the difference equals fs(fs + gs − xs)/(xs − fs). -/
theorem front_separation_term_on_plateau (fs gs xs Ds : ℝ) (hfs : 0 < fs) (hgs : 0 < gs) (hxs : 0 < xs) (hne : xs - fs ≠ 0)
    (eDs : Ds = 1 + fs + gs) :
    gs * xs / (xs - fs) + 1 - Ds = fs * (fs + gs - xs) / (xs - fs) := by
  subst eDs
  field_simp
  ring

end RollUpOfALightSiloxane
